import Mathlib

/-!
# Self-heating and negative output conductance in a saturated transistor

A saturated transistor at constant gate voltage heats its channel by ΔT above a base of fixed temperature. Premises: the drain current is J0·(1 − a·ΔT), and in the steady state ΔT = Rt·U·(drain current). U is the drain-source voltage, J0 the current with the channel at base temperature, a the temperature coefficient, Rt the thermal resistance from channel to base, cur the steady current, and us0 = a·Rt·J0·U.

altI and altT are the steady current and temperature rise when the current law is J0/(1 + a·ΔT) instead. With curG as steady current, Gi = J0·(1 + lam·U) replaces J0 as the current at base temperature; J0·lam is its slope in U.

For heating over time t at constant U, heat is the temperature rise, tau is Rt times the channel's heat capacity, and tp = tau·cur/J0 is the response time.
-/

open Real

namespace SelfHeatingAndNegativeOutputConductance

/-- The steady current cur satisfies the linear current law with the temperature rise that its own dissipated power produces. -/
theorem steady_current_satisfies_linear_law_with_self_heating (a Rt J0 U cur : ℝ) (ha : 0 < a) (hRt : 0 < Rt) (hJ0 : 0 < J0) (hU : 0 < U)
    (ecur : cur = J0 / (1 + a * Rt * J0 * U)) :
    cur = J0 * (1 - a * Rt * cur * U) := by
  subst ecur
  field_simp
  ring

/-- The derivative of the steady dissipated power with respect to the drain-source voltage is cur²/J0. -/
theorem deriv_power_eq_current_sq_div_isothermal_current (a Rt J0 U cur : ℝ) (ha : 0 < a) (hRt : 0 < Rt) (hJ0 : 0 < J0) (hU : 0 < U)
    (ecur : cur = J0 / (1 + a * Rt * J0 * U)) :
    deriv (fun U ↦ J0 / (1 + a * Rt * J0 * U) * U) U = cur ^ 2 / J0 := by
  subst ecur
  have hder : HasDerivAt (fun U ↦ J0 / (1 + a * Rt * J0 * U) * U) _ U :=
    ((hasDerivAt_const _ J0).fun_div (((hasDerivAt_id' _).const_mul (a * Rt * J0)).const_add 1) (by positivity)).fun_mul (hasDerivAt_id' _)
  rw [hder.deriv]
  field_simp
  ring

/-- The closed forms for the current altI and the temperature rise altT satisfy the alternative current law altI = J0/(1 + a·altT). -/
theorem closed_forms_satisfy_reciprocal_current_law (a Rt J0 U us0 altI altT : ℝ) (ha : 0 < a) (hRt : 0 < Rt) (hJ0 : 0 < J0) (hU : 0 < U)
    (hne : 1 + a * altT ≠ 0) (eus0 : us0 = a * Rt * J0 * U)
    (ealtI : altI = 2 * J0 / (1 + √(1 + 4 * us0)))
    (ealtT : altT = (√(1 + 4 * us0) - 1) / (2 * a)) :
    altI = J0 / (1 + a * altT) := by
  subst ealtT ealtI eus0
  grind

/-- For an isothermal current Gi that rises linearly with voltage, the slope of the steady current is curG² times the difference between Gi′/Gi² and a·Rt, where Gi′ is the derivative of Gi with respect to U. -/
theorem output_conductance_with_sloped_isothermal_current (a Rt J0 U lam Gi curG : ℝ) (ha : 0 < a) (hRt : 0 < Rt) (hJ0 : 0 < J0) (hU : 0 < U)
    (hlam : 0 < lam) (eGi : Gi = J0 * (1 + lam * U))
    (ecurG : curG = Gi / (1 + a * Rt * Gi * U)) :
    deriv (fun U ↦ J0 * (1 + lam * U) / (1 + a * Rt * (J0 * (1 + lam * U)) * U)) U = curG ^ 2 * (deriv (fun U ↦ J0 * (1 + lam * U)) U / Gi ^ 2 - a * Rt) := by
  subst ecurG eGi
  have hder1 : HasDerivAt (fun U ↦ J0 * (1 + lam * U) / (1 + a * Rt * (J0 * (1 + lam * U)) * U)) _ U :=
    ((((hasDerivAt_id' _).const_mul lam).const_add 1).const_mul J0).fun_div (((((((hasDerivAt_id' _).const_mul lam).const_add 1).const_mul J0).const_mul (a * Rt)).fun_mul (hasDerivAt_id' _)).const_add 1) (by positivity)
  have hder2 : HasDerivAt (fun U ↦ J0 * (1 + lam * U)) _ U :=
    (((hasDerivAt_id' _).const_mul lam).const_add 1).const_mul J0
  rw [hder1.deriv, hder2.deriv]
  field_simp
  ring

/-- At constant voltage, the temperature rise heat, an exponential approach to the steady value with time constant tp, satisfies the heat balance of the channel. -/
theorem exponential_temperature_rise_satisfies_heat_balance (a Rt J0 U t tau cur tp us0 heat : ℝ) (ha : 0 < a) (hRt : 0 < Rt) (hJ0 : 0 < J0)
    (hU : 0 < U) (ht : 0 < t) (htau : 0 < tau) (ecur : cur = J0 / (1 + a * Rt * J0 * U))
    (etp : tp = tau * cur / J0) (eus0 : us0 = a * Rt * J0 * U)
    (eheat : heat = Rt * J0 * U / (1 + us0) * (1 - exp ((-t) / tp))) :
    tau * deriv (fun t ↦ Rt * J0 * U / (1 + a * Rt * J0 * U) * (1 - exp ((-t) / (tau * (J0 / (1 + a * Rt * J0 * U)) / J0)))) t = Rt * U * J0 * (1 - a * heat) - heat := by
  subst eheat eus0 etp ecur
  have hder : HasDerivAt (fun t ↦ Rt * J0 * U / (1 + a * Rt * J0 * U) * (1 - exp ((-t) / (tau * (J0 / (1 + a * Rt * J0 * U)) / J0)))) _ t :=
    (((hasDerivAt_id' _).fun_neg.div_const (tau * (J0 / (1 + a * Rt * J0 * U)) / J0)).exp.const_sub 1).const_mul (Rt * J0 * U / (1 + a * Rt * J0 * U))
  rw [hder.deriv]
  field_simp
  ring

end SelfHeatingAndNegativeOutputConductance
